import Mathlib

/-!
# Steps towards the Bergmann–Rainer functional derivative of the critical temperature

In isotropic Eliashberg theory with μ* = 0, the phonon spectrum α²F enters through the couplings λ_l = ∫ dW α²F(W)·2W/(W² + ν_l²). Here W is the phonon energy, T is Boltzmann's constant times the temperature, ν_l = 2πlT is the Matsubara energy with index l (any positive real in the theorems), and x = W/(2πT).

The functional derivative of the critical T with respect to α²F is G = Σ c_l·x/(x² + l²)/(πD). Here c_l = ∂ρ/∂λ_l and D = −T ∂ρ/∂T are taken at the critical temperature, where the largest eigenvalue ρ of the gap-equation kernel vanishes. For a single phonon line of coupling λ, with the gap kept only on the lowest pair of Matsubara frequencies, c₁ = 1 is the only weight, D = 2λx²/(1 + x²)², and ρ = 0 means λ = (1 + x²)/x². These relations are assumed here.
-/

open Real

namespace StepsTowardsTheBergmannRainerFunctional

/-- For positive W, T and l, applying −T ∂/∂T at fixed W and l to the coupling kernel 2W/(W² + ν_l²), with ν_l = 2πlT, gives 4Wν_l²/(W² + ν_l²)². -/
theorem coupling_kernel_temperature_derivative (W T l : ℝ) (hW : 0 < W) (hT : 0 < T) (hl : 0 < l) :
    (-T) * deriv (fun T ↦ 2 * W / (W ^ 2 + (2 * π * l * T) ^ 2)) T = 4 * W * (2 * π * l * T) ^ 2 / (W ^ 2 + (2 * π * l * T) ^ 2) ^ 2 := by
  have hder : HasDerivAt (fun T ↦ 2 * W / (W ^ 2 + (2 * π * l * T) ^ 2)) _ T :=
    (hasDerivAt_const _ (2 * W)).fun_div ((((hasDerivAt_id' _).const_mul (2 * π * l)).fun_pow 2).const_add (W ^ 2)) (by positivity)
  rw [hder.deriv]
  ring

/-- For positive x, T and l, the coupling kernel 2W/(W² + ν_l²) at phonon energy W = 2πTx equals x/(x² + l²) divided by πT. -/
theorem coupling_kernel_in_reduced_energy (x T l : ℝ) (hx : 0 < x) (hT : 0 < T) (hl : 0 < l) :
    2 * (2 * π * T * x) / ((2 * π * T * x) ^ 2 + (2 * π * l * T) ^ 2) = x / (x ^ 2 + l ^ 2) / (π * T) := by
  field_simp

/-- For x > 0, the single-line expression G = x/(1 + x²)/(πD), with D = 2λx²/(1 + x²)² and the critical coupling λ = (1 + x²)/x² inserted, simplifies to x/(2π). -/
theorem single_line_response_eq_x_div_two_pi (x : ℝ) (hx : 0 < x) :
    x / (1 + x ^ 2) / (π * 2 * ((1 + x ^ 2) / x ^ 2) * x ^ 2 / (1 + x ^ 2) ^ 2) = x / (2 * π) := by
  field_simp

end StepsTowardsTheBergmannRainerFunctional
